import Mathlib

/-!
# Mean position of an overdamped coordinate in a uniformly dragged harmonic potential

A bit is stored in the sign of an overdamped coordinate x in contact with a heat bath, with constant friction coefficient gam. Starting from equilibrium, x is driven by the harmonic potential U = ½·kap·(x − c)² of stiffness kap. Its centre c moves uniformly from 0 to −aa during the time tau, so aa is the distance travelled, and at time t the centre is at ct = −aa·t/tau. The Fokker–Planck equation gives the equation of motion gam·dX/dt = −kap·(X − c) for the mean position X, with X(0) = 0; this is taken as a premise. The theorems concern the function

X(t) = −(aa/tau)·[t − (gam/kap)·(1 − exp(−kap·t/gam))],

whose value at time t is written Xt. Derivatives are taken with respect to t, and t, tau, kap, gam and aa are all positive.
-/

open Real

namespace MeanPositionOfAnOverdampedCoordinate

/-- The function X(t) satisfies gam·dX/dt = −kap·(Xt − ct): the friction coefficient times the mean velocity equals the mean restoring force of the moving potential. -/
theorem mean_position_satisfies_equation_of_motion (t tau kap gam aa Xt ct : ℝ) (ht : 0 < t) (htau : 0 < tau) (hkap : 0 < kap)
    (hgam : 0 < gam) (haa : 0 < aa)
    (eXt : Xt = (-(aa / tau)) * (t - gam / kap * (1 - exp ((-kap) * t / gam))))
    (ect : ct = (-aa) * t / tau) :
    gam * deriv (fun t ↦ (-(aa / tau)) * (t - gam / kap * (1 - exp ((-kap) * t / gam)))) t = (-kap) * (Xt - ct) := by
  subst ect eXt
  have hder : HasDerivAt (fun t ↦ (-(aa / tau)) * (t - gam / kap * (1 - exp ((-kap) * t / gam)))) _ t :=
    ((hasDerivAt_id' _).fun_sub (((((hasDerivAt_id' _).const_mul (-kap)).div_const gam).exp.const_sub 1).const_mul (gam / kap))).const_mul (-(aa / tau))
  rw [hder.deriv]
  field_simp
  ring

/-- The time derivative of the mean position X(t) is −(aa/tau)·(1 − exp(−kap·t/gam)). -/
theorem mean_velocity_in_dragged_potential (t tau kap gam aa : ℝ) (ht : 0 < t) (htau : 0 < tau) (hkap : 0 < kap) (hgam : 0 < gam)
    (haa : 0 < aa) :
    deriv (fun t ↦ (-(aa / tau)) * (t - gam / kap * (1 - exp ((-kap) * t / gam)))) t = (-(aa / tau)) * (1 - exp ((-kap) * t / gam)) := by
  have hder : HasDerivAt (fun t ↦ (-(aa / tau)) * (t - gam / kap * (1 - exp ((-kap) * t / gam)))) _ t :=
    ((hasDerivAt_id' _).fun_sub (((((hasDerivAt_id' _).const_mul (-kap)).div_const gam).exp.const_sub 1).const_mul (gam / kap))).const_mul (-(aa / tau))
  rw [hder.deriv]
  field_simp

end MeanPositionOfAnOverdampedCoordinate
